import Mathlib

/-!
# Second-order level shift of a particle in a box under a uniform force

A particle of mass m between hard walls at x = ±L/2 has potential energy Fx. With u = x/L, f = 2mFL³/ħ² and energy λ in units of ħ²/(2mL²), −d²ψ/du² + fuψ = λψ. At f = 0, level n has λ = k², k = nπ, and normalised eigenfunction φ; to second order, λ = k² + ck·f². The first-order correction to φ is fχ, with χ = (g₁ − g₂)/(4k²), g₁ = uφ, g₂ = (u² − ¼)dφ/du. Brackets integrate products over u across the box: sk = ⟨g₁|g₁⟩, bk = ⟨g₁|g₂⟩, Gk = ⟨g₂|g₂⟩, Nk = ⟨χ|χ⟩, ck = ⟨g₁|χ⟩. Dk is the mean zero-field energy of χ measured from k², equal to −ck/Nk. Their closed forms enter as hypotheses. Alternatively, Airy functions give the quantisation condition √λ − f²/(96λ^(3/2)) + 5f²/(32λ^(5/2)) + O(f⁴) = k.
-/

open Real

namespace SecondOrderLevelShiftOfA

/-- With the integrals sk = 1/12 − 1/(2k²) and bk = 3/(4k²), the combination (sk − bk)/(4k²) equals the second-order coefficient ck = (1 − 15/k²)/(48k²). -/
theorem second_order_coefficient_from_overlap_integrals (k bk ck sk : ℝ) (hk : 0 < k) (ebk : bk = 3 / (4 * k ^ 2))
    (eck : ck = (1 - 15 / k ^ 2) / (48 * k ^ 2)) (esk : sk = 1 / 12 - 1 / (2 * k ^ 2)) :
    (sk - bk) / (4 * k ^ 2) = ck := by
  subst esk eck ebk
  ring

/-- With the given values of the integrals sk, bk and Gk, the expression (sk − 2bk + Gk)/(16k⁴) for the squared norm of χ equals Nk = (2k⁴ + 5k² − 210)/(960k⁶). -/
theorem squared_norm_of_correction_from_overlap_integrals (k Gk Nk bk sk : ℝ) (hk : 0 < k) (eGk : Gk = k ^ 2 / 30 - 3 / (2 * k ^ 2))
    (eNk : Nk = (2 * k ^ 4 + 5 * k ^ 2 - 210) / (960 * k ^ 6)) (ebk : bk = 3 / (4 * k ^ 2))
    (esk : sk = 1 / 12 - 1 / (2 * k ^ 2)) :
    (sk - 2 * bk + Gk) / (16 * k ^ 4) = Nk := by
  subst esk ebk eNk eGk
  field_simp
  ring

/-- For nonzero Nk, the closed forms of ck and Nk turn −ck/Nk, the mean zero-field energy of χ measured from k², into Dk = 20k²(15 − k²)/(2k⁴ + 5k² − 210). -/
theorem mean_energy_of_correction_closed_form (k Dk Nk ck : ℝ) (hk : 0 < k) (hne : 2 * k ^ 4 + 5 * k ^ 2 - 210 ≠ 0) (hne1 : Nk ≠ 0)
    (eDk : Dk = 20 * k ^ 2 * (15 - k ^ 2) / (2 * k ^ 4 + 5 * k ^ 2 - 210))
    (eNk : Nk = (2 * k ^ 4 + 5 * k ^ 2 - 210) / (960 * k ^ 6))
    (eck : ck = (1 - 15 / k ^ 2) / (48 * k ^ 2)) :
    (-ck) / Nk = Dk := by
  subst eck eNk eDk
  field_simp
  ring

/-- The expression 2k[1/(96k³) − 5/(32k⁵)], which the expanded Airy quantisation condition gives for the coefficient of f² in λ, equals ck = (1 − 15/k²)/(48k²). -/
theorem airy_expansion_coefficient_eq_second_order_coefficient (k ck : ℝ) (hk : 0 < k) (eck : ck = (1 - 15 / k ^ 2) / (48 * k ^ 2)) :
    2 * k * (1 / (96 * k ^ 3) - 5 / (32 * k ^ 5)) = ck := by
  subst eck
  field_simp
  ring

/-- The second-order coefficient ck is the sum of the positive, semiclassical term 1/(48k²) and the negative term −5/(16k⁴). -/
theorem second_order_coefficient_splits_into_positive_and_negative_terms (k ck : ℝ) (hk : 0 < k) (eck : ck = (1 - 15 / k ^ 2) / (48 * k ^ 2)) :
    1 / (48 * k ^ 2) - 5 / (16 * k ^ 4) = ck := by
  subst eck
  ring

end SecondOrderLevelShiftOfA
